import Mathlib

/-!
# Field in a dielectric sphere and a permittivity factor

A homogeneous dielectric, isotropic or cubic, responds linearly to an electric field and carries no free charge. Its static relative permittivity ε is called er in the first theorem and zz in the second. A sphere of the material lies in vacuum in a uniform applied field. The field inside the sphere, along the applied field, is ef. The applied field is then (er + 2)·ef/3, and the polarisation divided by 3ε₀ is (er − 1)·ef/3, where ε₀ is the vacuum permittivity. When the material is heated at constant pressure p, with T the temperature, (zz − 1)(zz + 2)/zz² is the factor that turns (∂ε/∂T)_p/((ε − 1)(ε + 2)) into (∂ε/∂T)_p/ε².
-/

open Real

namespace FieldInADielectricSphereAnd

/-- The applied field, written as (er + 2)·ef/3, equals the field inside the sphere plus the polarisation term (er − 1)·ef/3. -/
theorem applied_field_eq_inside_field_add_polarisation_term (er ef : ℝ) (her : 0 < er) (hef : 0 < ef) :
    (er + 2) * ef / 3 = ef + (er - 1) * ef / 3 := by
  ring

/-- The factor (zz − 1)(zz + 2)/zz² equals 1 plus the inverse of the permittivity minus twice its inverse square. -/
theorem permittivity_factor_eq_inverse_powers (zz : ℝ) (hzz : 0 < zz) :
    (zz - 1) * (zz + 2) / zz ^ 2 = 1 + 1 / zz - 2 / zz ^ 2 := by
  field_simp
  ring

end FieldInADielectricSphereAnd
